import Mathlib

/-!
# Algebraic steps in the barrier-lowering correction to the DRAM retention margin

A DRAM cell of constant capacitance, written to V₁, leaks through a subthreshold transistor into a grounded bit line. The threshold falls linearly with drain voltage, with slope −et (drain-induced barrier lowering). Sg is the subthreshold swing per decade, L the allowed voltage loss, log the natural logarithm, and x = et·L·log 10/Sg.

The gate margin (threshold minus word-line voltage) needed for a retention target differs from its constant-current value by δ₁ − ρ. The first correction δ₁ is −et·L/2 if the threshold is specified at V₁. The remainder is ρ = (Sg/log 10)·log(sinh(x/2)/(x/2)), and the last logarithm lies between x²/24 − x⁴/2880 and x²/24.

Back-injection from the drain multiplies the current by at least 1 − exp(−z), where z is V₁ − L divided by the thermal voltage. These relations are taken as given; the theorems prove only algebraic steps.
-/

open Real

namespace AlgebraicStepsInTheBarrierLowering

/-- For x > 0, the expression x²/24 − x⁴/2880 in the lower bound on the remainder factors as x²/24 times (1 − x²/120). -/
theorem remainder_lower_bound_factorization (x : ℝ) (hx : 0 < x) :
    x ^ 2 / 24 * (1 - x ^ 2 / 120) = x ^ 2 / 24 - x ^ 4 / 2880 := by
  ring

/-- With x = et·L·log 10/Sg, the expression (Sg/log 10)·x²/24 for the upper bound on the remainder equals ρ₂ = et²·L²·log 10/(24·Sg). -/
theorem remainder_upper_bound_in_device_parameters (L Sg et : ℝ) (hL : 0 < L) (hSg : 0 < Sg) (het : 0 < et) (hne : log 10 ≠ 0) :
    Sg / log 10 * (et * L * log 10 / Sg) ^ 2 / 24 = et ^ 2 * L ^ 2 * log 10 / (24 * Sg) := by
  field_simp

/-- The ratio of ρ₂ = et²·L²·log 10/(24·Sg) to et·L/2, the magnitude of the first correction when the threshold is specified at the stored level, equals x/12. -/
theorem remainder_bound_over_first_correction_eq_x_div_twelve (L Sg et : ℝ) (hL : 0 < L) (hSg : 0 < Sg) (het : 0 < et) :
    et ^ 2 * L ^ 2 * log 10 / (24 * Sg) / (et * L / 2) = et * L * log 10 / Sg / 12 := by
  field_simp
  ring

/-- For z > 0, exp(−z)/(1 − exp(−z)) equals 1/(exp(z) − 1), the factor that multiplies Sg/log 10 in the bound on the margin reduction due to back-injection. -/
theorem back_injection_bound_factor_identity (z : ℝ) (hz : 0 < z) (hne : 1 - exp (-z) ≠ 0) (hne1 : exp z - 1 ≠ 0) :
    exp (-z) / (1 - exp (-z)) = 1 / (exp z - 1) := by
  simp only [Real.exp_add, Real.exp_sub, Real.exp_neg]
  field_simp

end AlgebraicStepsInTheBarrierLowering
